import Mathlib

/-!
# Apparent activation energy of trap generation current in a DRAM storage-node junction

A DRAM storage node leaks solely by thermal generation at one trap level in its junction's depletion region. Nt is the trap density; en and ep are the electron and hole emission rates of an occupied and an empty trap, respectively. Recapture and field enhancement are neglected.

Ts is the absolute temperature, ks Boltzmann's constant, and xs the fixed energy distance of the trap from midgap. The band gap is Eg = E0 − aa·Ts, with E0 its linear extrapolation to zero temperature and aa = −dEg/dTs. Assume Boltzmann statistics, equal trap-state degeneracies, equal effective densities of states proportional to Ts^(3/2), equal constant electron and hole lifetimes, and constant depletion width. The leakage current I is then proportional to Ts^(3/2)·exp(−Eg/(2·ks·Ts))/cosh(xs/(ks·Ts)), which is taken as given here. Its apparent activation energy is defined as ks·Ts²·d(ln I)/dTs.
-/

open Real

namespace ApparentActivationEnergyOfTrapGeneration

/-- At the trap electron occupancy f = ep/(en + ep), the electron emission rate per volume, Nt·en·f, equals the hole emission rate per volume, Nt·ep·(1 − f). -/
theorem electron_and_hole_emission_balance (en ep Nt : ℝ) (hen : 0 < en) (hep : 0 < ep) (hNt : 0 < Nt) :
    Nt * en * (ep / (en + ep)) = Nt * ep * (1 - ep / (en + ep)) := by
  field_simp
  ring

/-- With ln I given, up to an additive constant, by (3/2)·ln Ts − (E0 − aa·Ts)/(2·ks·Ts) − ln cosh(xs/(ks·Ts)), the apparent activation energy ks·Ts²·d(ln I)/dTs equals E0/2 + 3·ks·Ts/2 + xs·tanh(xs/(ks·Ts)), independent of the gap-narrowing coefficient aa. -/
theorem apparent_activation_energy_of_trap_generation (Ts E0 aa xs ks : ℝ) (hTs : 0 < Ts) (hE0 : 0 < E0) (haa : 0 < aa) (hxs : 0 < xs)
    (hks : 0 < ks) :
    ks * Ts ^ 2 * deriv (fun Ts ↦ 3 * log Ts / 2 - (E0 - aa * Ts) / (2 * ks * Ts) - log (cosh (xs / (ks * Ts)))) Ts = E0 / 2 + 3 * ks * Ts / 2 + xs * tanh (xs / (ks * Ts)) := by
  have hder : HasDerivAt (fun Ts ↦ 3 * log Ts / 2 - (E0 - aa * Ts) / (2 * ks * Ts) - log (cosh (xs / (ks * Ts)))) _ Ts :=
    (((((hasDerivAt_id' _).log (by positivity)).const_mul 3).div_const 2).fun_sub ((((hasDerivAt_id' _).const_mul aa).const_sub E0).fun_div ((hasDerivAt_id' _).const_mul (2 * ks)) (by positivity))).fun_sub (((hasDerivAt_const _ xs).fun_div ((hasDerivAt_id' _).const_mul ks) (by positivity)).cosh.log (by positivity))
  rw [hder.deriv]
  simp only [Real.sinh_eq, Real.cosh_eq, Real.tanh_eq_sinh_div_cosh]
  field_simp
  ring

end ApparentActivationEnergyOfTrapGeneration
